import Mathlib

/-!
# Drain charge of a long-channel fin transistor

A long n-channel fin transistor with a thin, undoped body carries a steady drift-diffusion current. The drain charge is the mobile charge weighted by y/L, where y is the distance from the source and L the channel length. Charge magnitudes per gated area are in units of 2CkT/e and whole charges in units of 2WLCkT/e, with C the gate capacitance per gated area and W the gated width.

xs and xd are the normalized mobile charge per gated area plus 1/2, at the source and at the drain. For a saturated drain, the charge at the drain end goes to zero, so xd = 1/2. In this limit q is the normalized charge per gated area at the source, fsat the normalized drain charge, ftot the normalized total mobile charge, and share the drain charge as a fraction of the total.
-/

open Real

namespace DrainChargeOfALongChannel

/-- The numerator 2xs⁵ − 5xs²xd³ + 3xd⁵ from the weighted charge integral is (xs − xd)² times the cubic polynomial 2xs³ + 4xs²xd + 6xs·xd² + 3xd³. -/
theorem drain_charge_numerator_factorization (xs xd : ℝ) (hxs : 0 < xs) (hxd : 0 < xd) :
    (xs - xd) ^ 2 * (2 * xs ^ 3 + 4 * xs ^ 2 * xd + 6 * xs * xd ^ 2 + 3 * xd ^ 3) = 2 * xs ^ 5 - 5 * xs ^ 2 * xd ^ 3 + 3 * xd ^ 5 := by
  ring

/-- With xs = q + 1/2 and xd = 1/2, the general formula for the normalized drain charge becomes q(16q² + 25q + 10)/(60(1 + q)²). -/
theorem drain_charge_at_saturation (q fsat : ℝ) (hq : 0 < q)
    (efsat : fsat = q * (16 * q ^ 2 + 25 * q + 10) / (60 * (1 + q) ^ 2)) :
    2 / 15 * (3 * (1 / 2) ^ 3 + 6 * (1 / 2) ^ 2 * (q + 1 / 2) + 4 * (1 / 2) * (q + 1 / 2) ^ 2 + 2 * (q + 1 / 2) ^ 3) / (q + 1 / 2 + 1 / 2) ^ 2 - 1 / 4 = fsat := by
  subst efsat
  field_simp
  ring

/-- For a saturated drain, dividing the given drain charge by the given total mobile charge yields the drain's share (16q² + 25q + 10)/(10(1 + q)(4q + 3)). -/
theorem drain_share_of_total_charge_at_saturation (q fsat ftot share : ℝ) (hq : 0 < q)
    (efsat : fsat = q * (16 * q ^ 2 + 25 * q + 10) / (60 * (1 + q) ^ 2))
    (eftot : ftot = q * (4 * q + 3) / (6 * (1 + q)))
    (eshare : share = (16 * q ^ 2 + 25 * q + 10) / (10 * (1 + q) * (4 * q + 3))) :
    fsat / ftot = share := by
  subst eshare eftot efsat
  field_simp
  ring

end DrainChargeOfALongChannel
